import Mathlib

/-!
# Noise factor of a linear two-port as a function of source admittance and reflection coefficient

The noise factor of a device depends on the source admittance Gs + j·Bs. It has its minimum Fm at the optimum admittance Go + j·Bo, and rn is the noise resistance.

The source reflection coefficient is Γ = u + j·v, and its optimum value is Γo = uo + j·vo. Divided by the real reference admittance Y0, the source admittance is g4 + j·b4 and the optimum admittance is go4 + j·bo4.

In terms of Γ the noise factor is Fm + kk·|Γ − Γo|²/(1 − |Γ|²), with kk = 4·rn·Y0/|1 + Γo|². A second parameter set has the coefficient ka·kk, the optimum Γo/ka and the minimum noise factor Fms, chosen so that both sets agree on the ring |Γ| = rs.
-/

open Real

namespace NoiseFactorOfALinearTwo

/-- The noise factor equals a sum of a constant term and terms in |Ys|²/Gs, 1/Gs and Bs/Gs, where Ys = Gs + j·Bs. The coefficients are given by the minimum noise factor, the noise resistance and the optimum admittance. -/
theorem noise_factor_expanded_in_source_admittance (Gs Bs Go Bo rn Fm : ℝ) (hGs : 0 < Gs) (hBs : 0 < Bs) (hGo : 0 < Go) (hBo : 0 < Bo)
    (hrn : 0 < rn) (hFm : 0 < Fm) :
    Fm + rn / Gs * ((Gs - Go) ^ 2 + (Bs - Bo) ^ 2) = Fm - 2 * rn * Go + rn * (Gs ^ 2 + Bs ^ 2) / Gs + rn * (Go ^ 2 + Bo ^ 2) / Gs - 2 * rn * Bo * Bs / Gs := by
  field_simp
  ring

/-- The squared distance between the normalised source and optimum admittances, divided by the normalised source conductance, equals 4·|Γ − Γo|²/((1 − |Γ|²)·|1 + Γo|²). -/
theorem admittance_mismatch_in_reflection_coefficients (u v uo vo b4 bo4 g4 go4 : ℝ) (hu : 0 < u) (hv : 0 < v) (huo : 0 < uo) (hvo : 0 < vo)
    (hne : g4 ≠ 0) (hne1 : (1 - u ^ 2 - v ^ 2) * ((1 + uo) ^ 2 + vo ^ 2) ≠ 0)
    (eb4 : b4 = (-2) * v / ((1 + u) ^ 2 + v ^ 2))
    (ebo4 : bo4 = (-2) * vo / ((1 + uo) ^ 2 + vo ^ 2))
    (eg4 : g4 = (1 - u ^ 2 - v ^ 2) / ((1 + u) ^ 2 + v ^ 2))
    (ego4 : go4 = (1 - uo ^ 2 - vo ^ 2) / ((1 + uo) ^ 2 + vo ^ 2)) :
    ((g4 - go4) ^ 2 + (b4 - bo4) ^ 2) / g4 = 4 * ((u - uo) ^ 2 + (v - vo) ^ 2) / ((1 - u ^ 2 - v ^ 2) * ((1 + uo) ^ 2 + vo ^ 2)) := by
  subst ego4 eg4 ebo4 eb4
  field_simp
  ring

/-- The noise factor of the second parameter set minus that of the first equals −kk·(ka − 1)·(1 − |Γo|²/ka)·(rs² − |Γ|²)/((1 − rs²)·(1 − |Γ|²)). -/
theorem noise_factor_difference_of_two_parameter_sets (Fm u v uo vo kk ka rs Fms : ℝ) (hFm : 0 < Fm) (hu : 0 < u) (hv : 0 < v) (huo : 0 < uo)
    (hvo : 0 < vo) (hkk : 0 < kk) (hka : 0 < ka) (hrs : 0 < rs) (hne : 1 - rs ^ 2 ≠ 0)
    (hne1 : 1 - u ^ 2 - v ^ 2 ≠ 0) (hne2 : (1 - rs ^ 2) * (1 - u ^ 2 - v ^ 2) ≠ 0)
    (eFms : Fms = Fm + kk * ((uo ^ 2 + vo ^ 2) * (1 - 1 / ka) + rs ^ 2 * (1 - ka)) / (1 - rs ^ 2)) :
    Fms + ka * kk * ((u - uo / ka) ^ 2 + (v - vo / ka) ^ 2) / (1 - u ^ 2 - v ^ 2) - Fm - kk * ((u - uo) ^ 2 + (v - vo) ^ 2) / (1 - u ^ 2 - v ^ 2) = (-kk) * (ka - 1) * (1 - (uo ^ 2 + vo ^ 2) / ka) * (rs ^ 2 - u ^ 2 - v ^ 2) / ((1 - rs ^ 2) * (1 - u ^ 2 - v ^ 2)) := by
  subst eFms
  field_simp
  ring

end NoiseFactorOfALinearTwo
